import Mathlib

/-!
# Effective mass of a tight-binding s band in cubic lattices: cube edge versus bond length

Consider a rigid cubic lattice with one orthonormal s orbital per site and nearest-neighbour hopping t < 0. The symbol T is |t|, A is the edge of the conventional cube, hb is ħ, and k is the wave number along [100]; all are positive. With z neighbours at bond length d in D = 3 dimensions, the effective mass at the band bottom is taken as given: D·hb²/(z·T·d²). For bcc, z = 8 and d² = 3A²/4; for fcc, z = 12 and d² = A²/2. The symbol mA stands for hb²/(2·T·A²). Putting the bond length in place of the cube edge gives the wrong mass hb²/(2·T·d²), whose parabola is T·d²·k². The rise of the fcc band above its bottom along [100] is taken as 8T(1 − cos(kA/2)). The theorems are algebraic identities between these expressions.
-/

open Real

namespace EffectiveMassOfATightBinding

/-- The rise of the fcc band along [100], divided by the parabola T·(A²/2)·k² of the wrong mass, equals 16(1 − cos(kA/2))/(kA)². -/
theorem fcc_band_rise_over_wrong_parabola (A T k : ℝ) (hA : 0 < A) (hT : 0 < T) (hk : 0 < k) :
    8 * T * (1 - cos (k * A / 2)) / (T * (A ^ 2 / 2) * k ^ 2) = 16 * (1 - cos (k * A / 2)) / (k * A) ^ 2 := by
  field_simp
  ring

/-- With the bcc values D = 3, z = 8 and d² = 3A²/4, the mass D·hb²/(z·T·d²) equals mA = hb²/(2·T·A²). -/
theorem bcc_mass_in_terms_of_cube_edge (A T hb mA : ℝ) (hA : 0 < A) (hT : 0 < T) (hhb : 0 < hb)
    (emA : mA = hb ^ 2 / (2 * T * A ^ 2)) :
    3 * hb ^ 2 / (8 * T * (3 * A ^ 2 / 4)) = mA := by
  subst emA
  ring

/-- With the fcc values D = 3, z = 12 and d² = A²/2, the mass D·hb²/(z·T·d²) equals mA = hb²/(2·T·A²). -/
theorem fcc_mass_in_terms_of_cube_edge (A T hb mA : ℝ) (hA : 0 < A) (hT : 0 < T) (hhb : 0 < hb)
    (emA : mA = hb ^ 2 / (2 * T * A ^ 2)) :
    3 * hb ^ 2 / (12 * T * (A ^ 2 / 2)) = mA := by
  subst emA
  ring

/-- For bcc, where d² = 3A²/4, the wrong mass hb²/(2·T·d²) is 4/3 times the mass mA. -/
theorem bcc_wrong_mass_ratio_is_four_thirds (A T hb mA : ℝ) (hA : 0 < A) (hT : 0 < T) (hhb : 0 < hb)
    (emA : mA = hb ^ 2 / (2 * T * A ^ 2)) :
    hb ^ 2 / (2 * T * (3 * A ^ 2 / 4)) / mA = 4 / 3 := by
  subst emA
  field_simp

end EffectiveMassOfATightBinding
